import Mathlib

/-!
# Methyl site blocking in growth from metal alkyls

A metal alkyl strikes a surface having N sites per area with incident flux J (molecules per area and time). A free site captures it with probability s; a blocked site returns it. Each captured molecule adds one metal atom and m methyl groups, each blocking one site. Site occupations are uncorrelated, and methyl desorbs with rate constant k.

The load is Y = m·s·J/(k·N). The steady blocked fraction is thS, and the steady growth rate is Rs, in metal atoms per area and time. At time t after the flux is switched on over a methyl-free surface, the blocked fraction is tht; lam is the relaxation rate constant. If capture needs two free sites, X denotes the load, with s the methyl-free sticking, and th2 the blocked fraction. For temperature dependence, k = nu·exp(−En·b), with b = 1/(k_B·T), desorption energy En and constant prefactor nu.
-/

open Real

namespace MethylSiteBlockingInGrowthFrom

/-- At the blocked fraction thS, the supply of methyl groups by capture equals their loss by desorption. -/
theorem steady_coverage_balances_methyl_supply_and_loss (m s J N k Y thS : ℝ) (hm : 0 < m) (hs : 0 < s) (hJ : 0 < J) (hN : 0 < N) (hk : 0 < k)
    (eY : Y = m * s * J / (k * N)) (ethS : thS = Y / (1 + Y)) :
    m * s * J * (1 - thS) - k * N * thS = 0 := by
  subst ethS eY
  field_simp
  ring

/-- The steady growth rate times the number of methyl groups per metal atom equals the methyl desorption rate per area at coverage thS. -/
theorem methyl_supply_at_steady_growth_eq_desorption (m s J N k Rs Y thS : ℝ) (hm : 0 < m) (hs : 0 < s) (hJ : 0 < J) (hN : 0 < N) (hk : 0 < k)
    (eRs : Rs = s * J / (1 + m * s * J / (k * N))) (eY : Y = m * s * J / (k * N))
    (ethS : thS = Y / (1 + Y)) :
    m * Rs = k * N * thS := by
  subst ethS eY eRs
  field_simp

/-- The derivative of the steady growth rate with respect to the incident flux J is s times the square of the steady free-site fraction. -/
theorem deriv_steady_growth_rate_wrt_flux (m s J N k Y thS : ℝ) (hm : 0 < m) (hs : 0 < s) (hJ : 0 < J) (hN : 0 < N) (hk : 0 < k)
    (eY : Y = m * s * J / (k * N)) (ethS : thS = Y / (1 + Y)) :
    deriv (fun J ↦ s * J / (1 + m * s * J / (k * N))) J = s * (1 - thS) ^ 2 := by
  subst ethS eY
  have hder : HasDerivAt (fun J ↦ s * J / (1 + m * s * J / (k * N))) _ J :=
    ((hasDerivAt_id' _).const_mul s).fun_div ((((hasDerivAt_id' _).const_mul (m * s)).div_const (k * N)).const_add 1) (by positivity)
  rw [hder.deriv]
  field_simp
  ring

/-- For the coverage tht at time t, N times the time derivative equals the methyl supply by capture minus the loss by desorption. -/
theorem transient_coverage_satisfies_methyl_balance (m s J N k t lam Y thS tht : ℝ) (hm : 0 < m) (hs : 0 < s) (hJ : 0 < J) (hN : 0 < N)
    (hk : 0 < k) (ht : 0 < t) (elam : lam = k + m * s * J / N) (eY : Y = m * s * J / (k * N))
    (ethS : thS = Y / (1 + Y)) (etht : tht = thS * (1 - exp ((-lam) * t))) :
    N * deriv (fun t ↦ m * s * J / (k * N) / (1 + m * s * J / (k * N)) * (1 - exp ((-(k + m * s * J / N)) * t))) t = m * s * J * (1 - tht) - k * N * tht := by
  subst etht ethS eY elam
  have hder : HasDerivAt (fun t ↦ m * s * J / (k * N) / (1 + m * s * J / (k * N)) * (1 - exp ((-(k + m * s * J / N)) * t))) _ t :=
    (((hasDerivAt_id' _).const_mul (-(k + m * s * J / N))).exp.const_sub 1).const_mul (m * s * J / (k * N) / (1 + m * s * J / (k * N)))
  rw [hder.deriv]
  field_simp
  ring

/-- At time t, the growth rate exceeds its steady value by s·J·thS·exp(−lam·t). -/
theorem transient_growth_rate_excess (m s J N k t Rs lam Y thS tht : ℝ) (hm : 0 < m) (hs : 0 < s) (hJ : 0 < J) (hN : 0 < N)
    (hk : 0 < k) (ht : 0 < t) (eRs : Rs = s * J / (1 + m * s * J / (k * N)))
    (elam : lam = k + m * s * J / N) (eY : Y = m * s * J / (k * N))
    (ethS : thS = Y / (1 + Y)) (etht : tht = thS * (1 - exp ((-lam) * t))) :
    s * J * (1 - tht) - Rs = s * J * thS * exp ((-lam) * t) := by
  subst etht ethS eY elam eRs
  field_simp
  ring

/-- The closed expression for th2 satisfies the steady methyl balance for capture that needs two free sites. -/
theorem two_site_coverage_solves_steady_balance (X th2 : ℝ) (hX : 0 < X) (eth2 : th2 = (2 * X + 1 - √(4 * X + 1)) / (2 * X)) :
    X * (1 - th2) ^ 2 = th2 := by
  subst eth2
  grind

/-- The apparent activation energy, which is minus the derivative of the logarithm of the steady growth rate with respect to b, equals En times the steady methyl coverage, written out in terms of b. -/
theorem apparent_activation_energy_of_steady_growth (m s J N b En nu : ℝ) (hm : 0 < m) (hs : 0 < s) (hJ : 0 < J) (hN : 0 < N) (hb : 0 < b)
    (hEn : 0 < En) (hnu : 0 < nu) :
    -deriv (fun b ↦ log (s * J / (1 + m * s * J / (N * nu * exp ((-En) * b))))) b = En * m * s * J / (N * nu * exp ((-En) * b) + m * s * J) := by
  have hder : HasDerivAt (fun b ↦ log (s * J / (1 + m * s * J / (N * nu * exp ((-En) * b))))) _ b :=
    ((hasDerivAt_const _ (s * J)).fun_div (((hasDerivAt_const _ (m * s * J)).fun_div (((hasDerivAt_id' _).const_mul (-En)).exp.const_mul (N * nu)) (by positivity)).const_add 1) (by positivity)).log (by positivity)
  rw [hder.deriv]
  field_simp
  ring

/-- Doubling the incident flux multiplies the steady growth rate by 2(1 + Y)/(1 + 2Y), where Y is the load before doubling. -/
theorem growth_rate_ratio_on_doubling_flux (m s J N k Rs Y : ℝ) (hm : 0 < m) (hs : 0 < s) (hJ : 0 < J) (hN : 0 < N) (hk : 0 < k)
    (eRs : Rs = s * J / (1 + m * s * J / (k * N))) (eY : Y = m * s * J / (k * N)) :
    s * (2 * J) / (1 + m * s * (2 * J) / (k * N)) / Rs = 2 * (1 + Y) / (1 + 2 * Y) := by
  subst eY eRs
  field_simp

end MethylSiteBlockingInGrowthFrom
